import Mathlib

/-!
# Channel length, quality factor and tuning ratio of a MOS varactor

A MOS varactor's channel, of length L and contacted at both ends, is modelled as a uniform RC line. Its gate capacitance per area is cA in accumulation and cB in depletion. For the state considered, cc is that capacitance and Rr the sheet resistance; ww is the angular frequency. Each of the two gate edges adds a lossless, bias-independent capacitance ee per width.

The following formulas are taken as given. With θ = ww·Rr·cc·L² and a = √(θ/2), the channel's quality factor (susceptance over conductance, edges excluded) is Q_ch = (sinh a + sin a)/(sinh a − sin a). To leading order in θ, it is Q_i = 12/θ, and the tuning ratio (terminal capacitance in accumulation over that in depletion) is T = (cA·L + 2·ee)/(cB·L + 2·ee). Tt is a chosen value of T.
-/

open Real

namespace ChannelLengthQualityFactorAndTuning

/-- For a > 0 and a nonzero denominator, the derivative of the channel quality factor Q_ch with respect to a is −2h/(sinh a − sin a)², where h = cosh a·sin a − sinh a·cos a. -/
theorem deriv_channel_quality_factor (a : ℝ) (ha : 0 < a) (hne : sinh a - sin a ≠ 0) (hne1 : (sinh a - sin a) ^ 2 ≠ 0) :
    deriv (fun a ↦ (sinh a + sin a) / (sinh a - sin a)) a = (-2) * (cosh a * sin a - sinh a * cos a) / (sinh a - sin a) ^ 2 := by
  have hder : HasDerivAt (fun a ↦ (sinh a + sin a) / (sinh a - sin a)) _ a :=
    ((hasDerivAt_id' _).sinh.fun_add (hasDerivAt_id' _).sin).fun_div ((hasDerivAt_id' _).sinh.fun_sub (hasDerivAt_id' _).sin) hne
  rw [hder.deriv]
  ring

/-- For a > 0, the factor h = cosh a·sin a − sinh a·cos a in the numerator of dQ_ch/da has the derivative 2·sinh a·sin a with respect to a. -/
theorem deriv_numerator_factor_of_quality_slope (a : ℝ) (ha : 0 < a) :
    deriv (fun a ↦ cosh a * sin a - sinh a * cos a) a = 2 * sinh a * sin a := by
  have hder : HasDerivAt (fun a ↦ cosh a * sin a - sinh a * cos a) _ a :=
    ((hasDerivAt_id' _).cosh.fun_mul (hasDerivAt_id' _).sin).fun_sub ((hasDerivAt_id' _).sinh.fun_mul (hasDerivAt_id' _).cos)
  rw [hder.deriv]
  ring

/-- The derivative of the leading-order tuning ratio T with respect to the channel length L is 2·ee·(cA − cB)/(cB·L + 2·ee)². -/
theorem deriv_tuning_ratio_wrt_length (L ee cA cB : ℝ) (hL : 0 < L) (hee : 0 < ee) (hcA : 0 < cA) (hcB : 0 < cB) :
    deriv (fun L ↦ (cA * L + 2 * ee) / (cB * L + 2 * ee)) L = 2 * ee * (cA - cB) / (cB * L + 2 * ee) ^ 2 := by
  have hder : HasDerivAt (fun L ↦ (cA * L + 2 * ee) / (cB * L + 2 * ee)) _ L :=
    (((hasDerivAt_id' _).const_mul cA).add_const (2 * ee)).fun_div (((hasDerivAt_id' _).const_mul cB).add_const (2 * ee)) (by positivity)
  rw [hder.deriv]
  ring

/-- The leading-order tuning ratio can be written as T = 1 + (T∞ − 1)·L/(L + L0), with T∞ = cA/cB and L0 = 2·ee/cB. -/
theorem tuning_ratio_in_terms_of_natural_length (L ee cA cB : ℝ) (hL : 0 < L) (hee : 0 < ee) (hcA : 0 < cA) (hcB : 0 < cB) :
    (cA * L + 2 * ee) / (cB * L + 2 * ee) = 1 + (cA / cB - 1) * L / (L + 2 * ee / cB) := by
  field_simp
  ring

/-- Inserting L = 2·ee·(Tt − 1)/(cA − Tt·cB) into the leading-order tuning ratio gives the chosen value Tt, provided the denominators are nonzero. -/
theorem tuning_ratio_at_length_for_chosen_ratio (ee cA cB Tt : ℝ) (hee : 0 < ee) (hcA : 0 < cA) (hcB : 0 < cB) (hTt : 0 < Tt)
    (hne : cB * (2 * ee * (Tt - 1) / (cA - Tt * cB)) + 2 * ee ≠ 0) (hne1 : cA - Tt * cB ≠ 0) :
    (cA * (2 * ee * (Tt - 1) / (cA - Tt * cB)) + 2 * ee) / (cB * (2 * ee * (Tt - 1) / (cA - Tt * cB)) + 2 * ee) = Tt := by
  grind

/-- Inserting L = 2·ee·(Tt − 1)/(cA − Tt·cB) into the leading-order quality factor gives Q_i = 3·(cA − Tt·cB)²/(ww·Rr·cc·ee²·(Tt − 1)²), provided the denominators are nonzero. -/
theorem quality_factor_in_terms_of_tuning_ratio (Rr cc ww ee cA cB Tt : ℝ) (hRr : 0 < Rr) (hcc : 0 < cc) (hww : 0 < ww) (hee : 0 < ee)
    (hcA : 0 < cA) (hcB : 0 < cB) (hTt : 0 < Tt)
    (hne : ww * Rr * cc * (2 * ee * (Tt - 1) / (cA - Tt * cB)) ^ 2 ≠ 0)
    (hne1 : cA - Tt * cB ≠ 0) (hne2 : ww * Rr * cc * ee ^ 2 * (Tt - 1) ^ 2 ≠ 0) :
    12 / (ww * Rr * cc * (2 * ee * (Tt - 1) / (cA - Tt * cB)) ^ 2) = 3 * (cA - Tt * cB) ^ 2 / (ww * Rr * cc * ee ^ 2 * (Tt - 1) ^ 2) := by
  field_simp
  ring

/-- The factor (cA − Tt·cB)²/cA, through which Q_i in accumulation (cc = cA) depends on cA at fixed tuning ratio Tt, has the derivative 1 − (Tt·cB/cA)² with respect to cA. -/
theorem deriv_quality_scaling_wrt_accumulation_capacitance (cA cB Tt : ℝ) (hcA : 0 < cA) (hcB : 0 < cB) (hTt : 0 < Tt) :
    deriv (fun cA ↦ (cA - Tt * cB) ^ 2 / cA) cA = 1 - (Tt * cB / cA) ^ 2 := by
  have hder : HasDerivAt (fun cA ↦ (cA - Tt * cB) ^ 2 / cA) _ cA :=
    (((hasDerivAt_id' _).sub_const (Tt * cB)).fun_pow 2).fun_div (hasDerivAt_id' _) (by positivity)
  rw [hder.deriv]
  field_simp
  ring

end ChannelLengthQualityFactorAndTuning
